import Mathlib

/-!
# Phase derivatives of a ring resonator for a trial effective index

A guided mode of a ring resonator has an effective index n that depends on the vacuum wavelength ll and the waveguide width ww. The round-trip length LL is fixed, and the coupler adds no phase. The propagation constant is β = 2π·n/ll and the round-trip phase is Φ = β·LL; a resonance of order m has Φ = 2π·m. The derivatives with respect to width and wavelength enter the first-order resonance shift caused by a uniform width error.

Both theorems use the trial index n = aa + bb·ww²/ll, where aa is the constant term and bb is the coefficient of ww²/ll. The quantities aa, bb, ll, ww and LL are positive. The symbol ntest is the value of this trial index, and ngtest is its group index, ntest − ll·∂n/∂ll, with the derivative taken at fixed ww.
-/

open Real

namespace PhaseDerivativesOfARingResonator

/-- For the trial index n = aa + bb·ww²/ll, the derivative of the round-trip phase with respect to the width ww, at fixed wavelength and round-trip length, equals 2π·LL/ll times the width sensitivity ∂n/∂ww. -/
theorem round_trip_phase_width_derivative_for_trial_index (aa bb ll ww LL : ℝ) (haa : 0 < aa) (hbb : 0 < bb) (hll : 0 < ll) (hww : 0 < ww)
    (hLL : 0 < LL) :
    deriv (fun ww ↦ 2 * π * (aa + bb * ww ^ 2 / ll) * LL / ll) ww = 2 * π * LL / ll * deriv (fun ww ↦ aa + bb * ww ^ 2 / ll) ww := by
  have hder1 : HasDerivAt (fun ww ↦ 2 * π * (aa + bb * ww ^ 2 / ll) * LL / ll) _ ww :=
    (((((((hasDerivAt_id' _).fun_pow 2).const_mul bb).div_const ll).const_add aa).const_mul (2 * π)).mul_const LL).div_const ll
  have hder2 : HasDerivAt (fun ww ↦ aa + bb * ww ^ 2 / ll) _ ww :=
    ((((hasDerivAt_id' _).fun_pow 2).const_mul bb).div_const ll).const_add aa
  rw [hder1.deriv, hder2.deriv]
  ring

/-- For the trial index n = aa + bb·ww²/ll, the derivative of the propagation constant 2π·n/ll with respect to the vacuum wavelength ll, at fixed width, equals −2π·ngtest/ll², where ngtest is the group index. -/
theorem propagation_constant_wavelength_derivative_for_trial_index (aa bb ll ww ntest ngtest : ℝ) (haa : 0 < aa) (hbb : 0 < bb) (hll : 0 < ll)
    (hww : 0 < ww) (entest : ntest = aa + bb * ww ^ 2 / ll)
    (engtest : ngtest = ntest - ll * deriv (fun ll ↦ aa + bb * ww ^ 2 / ll) ll) :
    deriv (fun ll ↦ 2 * π * (aa + bb * ww ^ 2 / ll) / ll) ll = (-2) * π * ngtest / ll ^ 2 := by
  subst engtest entest
  have hder1 : HasDerivAt (fun ll ↦ 2 * π * (aa + bb * ww ^ 2 / ll) / ll) _ ll :=
    ((((hasDerivAt_const _ (bb * ww ^ 2)).fun_div (hasDerivAt_id' _) (by positivity)).const_add aa).const_mul (2 * π)).fun_div (hasDerivAt_id' _) (by positivity)
  have hder2 : HasDerivAt (fun ll ↦ aa + bb * ww ^ 2 / ll) _ ll :=
    ((hasDerivAt_const _ (bb * ww ^ 2)).fun_div (hasDerivAt_id' _) (by positivity)).const_add aa
  rw [hder1.deriv, hder2.deriv]
  ring

end PhaseDerivativesOfARingResonator
